import Mathlib

/-!
# Solvent screening and cavity factors in resonance energy transfer

A donor and an acceptor in empty spherical cavities exchange excitation energy in a transparent dielectric of nonresonant harmonic modes. Cavities and separations are much smaller than the wavelength; rates follow Fermi's golden rule.

In SI units, w is the transition's angular frequency, wk a mode's, lam² the product of that mode's couplings to both molecules, hb is ħ, ep the vacuum permittivity, cc the vacuum light speed, nn the refractive index, er = nn² the relative permittivity at w. An order-p multipole potential q·Pₚ(cos θ)/rᵖ⁺¹ in a cavity of radius a induces −gp·q·rᵖPₚ(cos θ)/a²ᵖ⁺¹ inside. ff is the cavity factor 3er/(2er+1), mD and mA the donor and acceptor transition dipoles (excluding ff), kap their orientation factor, Rr their distance, Vol the quantisation volume, Ez the light's macroscopic field amplitude. Gam (spectral emission rate) and sig (absorption cross section) have their line shapes divided out.
-/

open Real

namespace SolventScreeningAndCavityFactorsIn

/-- The two second-order paths through one solvent mode, with energy denominators hb·(w − wk) and −hb·(w + wk), together contribute −2·wk·lam²/(hb·(wk² − w²)) to the coupling. -/
theorem two_second_order_paths_sum (w wk lam hb : ℝ) (hw : 0 < w) (hwk : 0 < wk) (hlam : 0 < lam) (hhb : 0 < hb)
    (hne : hb * (w - wk) ≠ 0) (hne1 : hb * (wk ^ 2 - w ^ 2) ≠ 0) :
    lam ^ 2 * (1 / (hb * (w - wk)) - 1 / (hb * (w + wk))) = (-2) * wk * lam ^ 2 / (hb * (wk ^ 2 - w ^ 2)) := by
  grind

/-- For the reaction coefficient gp = (p+1)(er−1)/((p+1)er+p) with p > 0, the factor 1 − gp, which multiplies the multipole's vacuum potential outside the cavity, equals (2p+1)/((p+1)er+p). -/
theorem one_sub_reaction_coefficient (er p gp : ℝ) (her : 0 < er) (hp : 0 < p)
    (egp : gp = (p + 1) * (er - 1) / ((p + 1) * er + p)) :
    1 - gp = (2 * p + 1) / ((p + 1) * er + p) := by
  subst egp
  field_simp
  ring

/-- One minus 9er/(2er+1)², the screening factor for dipoles in distant separate spheres, equals (4er−1)(er−1)/(2er+1)². -/
theorem one_sub_separate_sphere_screening_factor (er : ℝ) (her : 0 < er) :
    1 - 9 * er / (2 * er + 1) ^ 2 = (4 * er - 1) * (er - 1) / (2 * er + 1) ^ 2 := by
  field_simp
  ring

/-- For the dipole–dipole coupling screened by ff²/nn², 2π/hb² times the squared coupling equals kap²·ff⁴·mD²·mA²/(8π·ep²·hb²·nn⁴·Rr⁶). This is the factor that multiplies the line-shape overlap in the golden-rule transfer rate. -/
theorem transfer_rate_prefactor_for_screened_dipoles (hb nn ff mD mA ep kap Rr : ℝ) (hhb : 0 < hb) (hnn : 0 < nn) (hff : 0 < ff)
    (hmD : 0 < mD) (hmA : 0 < mA) (hep : 0 < ep) (hkap : 0 < kap) (hRr : 0 < Rr) :
    2 * π / hb ^ 2 * (ff ^ 2 / nn ^ 2 * kap * mD * mA / (4 * π * ep * Rr ^ 3)) ^ 2 = kap ^ 2 * ff ^ 4 * mD ^ 2 * mA ^ 2 / (8 * π * ep ^ 2 * hb ^ 2 * nn ^ 4 * Rr ^ 6) := by
  field_simp
  ring

/-- The product of 2π/hb², the orientational average ff²·mD²/3, the squared one-photon field and the photon mode density (the derivative with respect to w of the number of modes below w) equals Gam = nn·ff²·mD²·w³/(3π·ep·hb·cc³). -/
theorem emission_rate_prefactor_from_mode_density (w hb nn ff mD ep cc Vol Gam : ℝ) (hw : 0 < w) (hhb : 0 < hb) (hnn : 0 < nn)
    (hff : 0 < ff) (hmD : 0 < mD) (hep : 0 < ep) (hcc : 0 < cc) (hVol : 0 < Vol)
    (eGam : Gam = nn * ff ^ 2 * mD ^ 2 * w ^ 3 / (3 * π * ep * hb * cc ^ 3)) :
    2 * π / hb ^ 2 * (ff ^ 2 * mD ^ 2 / 3) * (hb * w / (2 * ep * nn ^ 2 * Vol)) * deriv (fun w ↦ 2 * Vol * (4 * π / 3) * (nn * w / cc) ^ 3 / (2 * π) ^ 3) w = Gam := by
  subst eGam
  have hder : HasDerivAt (fun w ↦ 2 * Vol * (4 * π / 3) * (nn * w / cc) ^ 3 / (2 * π) ^ 3) _ w :=
    (((((hasDerivAt_id' _).const_mul nn).div_const cc).fun_pow 3).const_mul (2 * Vol * (4 * π / 3))).div_const ((2 * π) ^ 3)
  rw [hder.deriv]
  grind

/-- The photon energy times the golden-rule excitation rate of a randomly oriented acceptor in a cavity field of amplitude ff·Ez (line shape divided out), divided by the intensity nn·ep·cc·Ez²/2, equals sig = π·ff²·mA²·w/(3·nn·ep·hb·cc). -/
theorem absorption_cross_section_prefactor (w hb nn ff mA ep cc Ez sig : ℝ) (hw : 0 < w) (hhb : 0 < hb) (hnn : 0 < nn)
    (hff : 0 < ff) (hmA : 0 < mA) (hep : 0 < ep) (hcc : 0 < cc) (hEz : 0 < Ez)
    (esig : sig = π * ff ^ 2 * mA ^ 2 * w / (3 * nn * ep * hb * cc)) :
    hb * w * (2 * π / hb ^ 2) * (ff * mA * Ez / 2) ^ 2 / 3 / (nn * ep * cc * Ez ^ 2 / 2) = sig := by
  subst esig
  field_simp

/-- For p > 0, the reaction coefficient gp = (p+1)(er−1)/((p+1)er+p) equals (er−1)/(er+1) times 1 + 1/((er+1)(p+ν)), where ν = er/(er+1). -/
theorem reaction_coefficient_partial_fractions (er p gp : ℝ) (her : 0 < er) (hp : 0 < p)
    (egp : gp = (p + 1) * (er - 1) / ((p + 1) * er + p)) :
    gp = (er - 1) / (er + 1) * (1 + 1 / ((er + 1) * (p + er / (er + 1)))) := by
  subst egp
  field_simp
  ring

end SolventScreeningAndCavityFactorsIn
